import Mathlib

/-!
# Copper stripping charge with transport-limited suppressor coverage on a rotating disk

Copper is plated for time T on an initially clean rotating disk, then stripped. Suppressor arrives at constant flux mc (m mass-transfer coefficient, c bulk concentration) and sticks until it reaches the capacity G per area. Covered area does not plate; free area plates at constant current density. The dose is x = mcT/G. For x ≥ 1, the stripping charge divided by its suppressor-free value is R = 1/(2x), and the response to a relative concentration change is c·dR/dc = x·dR/dx.

The coefficient m follows from the steady convection–diffusion balance d·u″ + b·z²·u′ = 0 for the suppressor concentration u(z). Here z is the distance from the disk, d the suppressor's diffusion coefficient, and b·z² the near-wall flow speed towards the disk. Primes denote derivatives with respect to z, and g stands for u′(z)/u′(0), the concentration gradient relative to its surface value.
-/

open Real

namespace CopperStrippingChargeWithTransportLimited

/-- For the branch R = 1/(2x) of the charge ratio, the response x·dR/dx at a positive dose x equals −1/(2x). -/
theorem charge_ratio_response_on_hyperbolic_branch (x : ℝ) (hx : 0 < x) :
    x * deriv (fun x ↦ 1 / (2 * x)) x = (-1) / (2 * x) := by
  have hder : HasDerivAt (fun x ↦ 1 / (2 * x)) _ x :=
    (hasDerivAt_const _ 1).fun_div ((hasDerivAt_id' _).const_mul 2) (by positivity)
  rw [hder.deriv]
  field_simp
  ring

/-- For positive z, b and d, the relative concentration gradient g = exp(−b·z³/(3d)) satisfies the steady convection–diffusion balance d·g′ + b·z²·g = 0. -/
theorem gradient_profile_satisfies_convection_diffusion_balance (z b d g : ℝ) (hz : 0 < z) (hb : 0 < b) (hd : 0 < d)
    (eg : g = exp ((-b) * z ^ 3 / (3 * d))) :
    d * deriv (fun z ↦ exp ((-b) * z ^ 3 / (3 * d))) z + b * z ^ 2 * g = 0 := by
  subst eg
  have hder : HasDerivAt (fun z ↦ exp ((-b) * z ^ 3 / (3 * d))) _ z :=
    ((((hasDerivAt_id' _).fun_pow 3).const_mul (-b)).div_const (3 * d)).exp
  rw [hder.deriv]
  field_simp
  ring

end CopperStrippingChargeWithTransportLimited
